import Mathlib

/-!
# Conductance moments of a disordered wire from the DMPK equation

A phase-coherent disordered wire of length L and mean free path l has N transmission eigenvalues τₙ, all equal to 1 at L = 0. Their sum T is the conductance in units of 2e²/h. The Dorokhov-Mello-Pereyra-Kumar (DMPK) equation is assumed, with weak independent scattering in thin slices and isotropic channel mixing, and is expanded for large N at fixed L/l.

Here u = 1 + L/l, and aa, bb and cc are the leading-order averages of Στₙ, Στₙ² and Στₙ³, each divided by N. The symmetry index β is bt. In a two-valued model of the fluctuations, T is x with probability p and y with probability 1 − p; m1, m2 and m3 are the averages of T, T² and T³, and mu3 is the third central moment of T.
-/

open Real

namespace ConductanceMomentsOfADisorderedWire

/-- The leading-order mean transmission per channel, 1/u, has a derivative with respect to u equal to minus its own square. -/
theorem deriv_leading_mean_eq_neg_sq (u aa : ℝ) (hu : 0 < u) (eaa : aa = 1 / u) :
    deriv (fun u ↦ 1 / u) u = -aa ^ 2 := by
  subst eaa
  have hder : HasDerivAt (fun u ↦ 1 / u) _ u :=
    (hasDerivAt_const _ 1).fun_div (hasDerivAt_id' _) (by positivity)
  rw [hder.deriv]
  ring

/-- For the given leading-order second and third moments of the transmission eigenvalues per channel, the difference is (2u⁶ + 3u − 5)/(15u⁷). -/
theorem second_sub_third_leading_moment (u bb cc : ℝ) (hu : 0 < u) (ebb : bb = (2 * u ^ 3 + 1) / (3 * u ^ 4))
    (ecc : cc = (8 * u ^ 6 + 5 * u ^ 3 - 3 * u + 5) / (15 * u ^ 7)) :
    bb - cc = (2 * u ^ 6 + 3 * u - 5) / (15 * u ^ 7) := by
  subst ecc ebb
  field_simp
  ring

/-- The variance formula with a logarithm, which results when the restoring term is wrongly omitted, gives zero at u = 1, that is, at zero wire length. -/
theorem variance_without_restoring_term_zero_at_zero_length (bt : ℝ) (hbt : 0 < bt) :
    4 / (15 * bt) * (2 * log 1 - 7 / 30 - 3 / (5 * 1 ^ 5) + 5 / (6 * 1 ^ 6)) = 0 := by
  norm_num

/-- For a T that takes only the values x and y, ⟨T³⟩ − ⟨T⟩⟨T²⟩ equals p(1 − p)(x − y)²(x + y). -/
theorem third_moment_sub_product_two_valued (x y p m1 m2 m3 : ℝ) (hx : 0 < x) (hy : 0 < y) (hp : 0 < p)
    (em1 : m1 = p * x + (1 - p) * y) (em2 : m2 = p * x ^ 2 + (1 - p) * y ^ 2)
    (em3 : m3 = p * x ^ 3 + (1 - p) * y ^ 3) :
    m3 - m1 * m2 = p * (1 - p) * (x - y) ^ 2 * (x + y) := by
  subst em3 em2 em1
  ring

/-- For a T that takes only two values, ⟨T³⟩ − ⟨T⟩⟨T²⟩ equals twice the mean times the variance, plus the third central moment. -/
theorem third_moment_sub_product_eq_variance_term_two_valued (x y p m1 m2 m3 mu3 : ℝ) (hx : 0 < x) (hy : 0 < y) (hp : 0 < p)
    (em1 : m1 = p * x + (1 - p) * y) (em2 : m2 = p * x ^ 2 + (1 - p) * y ^ 2)
    (em3 : m3 = p * x ^ 3 + (1 - p) * y ^ 3)
    (emu3 : mu3 = p * (x - m1) ^ 3 + (1 - p) * (y - m1) ^ 3) :
    m3 - m1 * m2 = 2 * m1 * (m2 - m1 ^ 2) + mu3 := by
  subst emu3 em3 em2 em1
  ring

/-- The variance formula 2/(15β) · (1 − 6/u⁵ + 5/u⁶), which includes the restoring term, gives zero at u = 1, that is, at zero wire length. -/
theorem variance_with_restoring_term_zero_at_zero_length (bt : ℝ) (hbt : 0 < bt) :
    2 / (15 * bt) * (1 - 6 / 1 ^ 5 + 5 / 1 ^ 6) = 0 := by
  ring

end ConductanceMomentsOfADisorderedWire
